import Mathlib

/-!
# Dissociation of an ammonium salt: van 't Hoff slope and the factor one half

A solid ammonium salt dissociates into ideal gases and is in equilibrium with them. The temperature t is measured in units of a reference temperature, so t = 1 there. The reaction has the enthalpy h0 and the standard entropy s0 at t = 1, a constant heat capacity change cp, and the enthalpy Ht = h0 + cp·(t − 1) at t; rg is the gas constant. The differentiated function is ln K°, the logarithm of the dimensionless equilibrium constant, and −t² times a derivative with respect to t is the derivative with respect to 1/t.

For NH₄Cl(s) → NH₃(g) + HCl(g), kk is the product of the two partial pressures at equilibrium. With ammonia charged beforehand to the pressure a, the HCl pressure is x = −a/2 + √(a²/4 + kk), and the slope of ln x against inverse temperature at fixed a contains the factor (a + x)/(a + 2x). Here a = 0.
-/

open Real

namespace DissociationOfAnAmmoniumSaltVan

/-- For a constant heat capacity change of the reaction, the derivative of ln K° with respect to inverse temperature is −Ht/rg, where Ht is the reaction enthalpy at that same temperature. -/
theorem van_t_hoff_slope_with_constant_heat_capacity_change (t h0 s0 cp rg Ht : ℝ) (ht : 0 < t) (hh0 : 0 < h0) (hs0 : 0 < s0) (hcp : 0 < cp)
    (hrg : 0 < rg) (eHt : Ht = h0 + cp * (t - 1)) :
    (-t ^ 2) * deriv (fun t ↦ (s0 + cp * log t) / rg - (h0 + cp * (t - 1)) / (rg * t)) t = (-Ht) / rg := by
  subst eHt
  have hder : HasDerivAt (fun t ↦ (s0 + cp * log t) / rg - (h0 + cp * (t - 1)) / (rg * t)) _ t :=
    (((((hasDerivAt_id' _).log (by positivity)).const_mul cp).const_add s0).div_const rg).fun_sub (((((hasDerivAt_id' _).sub_const 1).const_mul cp).const_add h0).fun_div ((hasDerivAt_id' _).const_mul rg) (by positivity))
  rw [hder.deriv]
  field_simp
  ring

/-- Without ammonia charged beforehand, the factor (a + x)/(a + 2x) for ammonium chloride equals 1/2 for every positive equilibrium constant kk. -/
theorem slope_factor_eq_half_without_added_ammonia (kk : ℝ) (hkk : 0 < kk) (hne : 0 + 2 * ((-0) / 2 + √(0 ^ 2 / 4 + kk)) ≠ 0) :
    (0 + ((-0) / 2 + √(0 ^ 2 / 4 + kk))) / (0 + 2 * ((-0) / 2 + √(0 ^ 2 / 4 + kk))) = 1 / 2 := by
  field_simp
  ring

end DissociationOfAnAmmoniumSaltVan
